import Mathlib

/-!
# Late-time anisotropy and kurtosis of a Brownian rod under a weak aligning torque

A rod diffuses in the xy plane, overdamped and free of net force, with constant diffusion coefficients D_a along its axis and D_b < D_a across it. Its angle θ to the x axis feels the potential U = −k·k_BT·cos 2θ. In the theorems, k is this dimensionless alignment strength and r = (D_a − D_b)/(D_a + D_b) > 0.

The following results are taken as premises. At late times t and to first order in k, ⟨cos 2θ⟩ = k/2, so the mean-square displacements are ⟨Δx²⟩ = (D_a + D_b)t(1 + kr/2) and ⟨Δy²⟩ = (D_a + D_b)t(1 − kr/2). The excess kurtosis of Δx is 3(D_a − D_b)²·Var Q/⟨Δx²⟩², where Q is the time integral of cos 2θ. The late growth rate of Var Q has no first-order correction in k, so to first order the torque multiplies the kurtosis by 1/(1 + kr/2)².
-/

open Real

namespace LateTimeAnisotropyAndKurtosisOf

/-- The expression (1 + kr/2)/(1 − kr/2) for the late-time ratio ⟨Δx²⟩/⟨Δy²⟩ has derivative r with respect to the alignment strength k at k = 0. -/
theorem msd_ratio_slope_at_zero_torque (r : ℝ) (hr : 0 < r) (hne : 1 - 0 * r / 2 ≠ 0) :
    deriv (fun k ↦ (1 + k * r / 2) / (1 - k * r / 2)) 0 = r := by
  have hder : HasDerivAt (fun k ↦ (1 + k * r / 2) / (1 - k * r / 2)) _ 0 :=
    ((((hasDerivAt_id' _).mul_const r).div_const 2).const_add 1).fun_div ((((hasDerivAt_id' _).mul_const r).div_const 2).const_sub 1) (by positivity)
  rw [hder.deriv]
  ring

/-- The factor 1/(1 + kr/2)², which the squared mean-square displacement contributes to the late-time excess kurtosis, has derivative −r with respect to the alignment strength k at k = 0. -/
theorem kurtosis_factor_slope_at_zero_torque (r : ℝ) (hr : 0 < r) (hne : (1 + 0 * r / 2) ^ 2 ≠ 0) :
    deriv (fun k ↦ 1 / (1 + k * r / 2) ^ 2) 0 = -r := by
  have hder : HasDerivAt (fun k ↦ 1 / (1 + k * r / 2) ^ 2) _ 0 :=
    (hasDerivAt_const _ 1).fun_div (((((hasDerivAt_id' _).mul_const r).div_const 2).const_add 1).fun_pow 2) (by positivity)
  rw [hder.deriv]
  ring

end LateTimeAnisotropyAndKurtosisOf
